import Mathlib

/-!
# Two electrons escaping from an ion near the double-ionisation threshold

Two electrons leave an ion, treated as a fixed point charge Z, in opposite directions along a line. Their motion is classical, and atomic units are used. On the ridge both electrons are at the same distance r from the ion, and C = (4Z − 1)/2 is the coefficient in their total potential energy −C/r.

Near the ridge the distances are r + u and r − u, with u small. Where C/r is much larger than the total energy E of the pair, u has solutions proportional to powers of r, and kp is the larger of the two exponents. The cross section for double escape near threshold is taken to be proportional to E to the power mW. Both kp and mW enter as explicit formulas in Z.
-/

open Real

namespace TwoElectronsEscapingFromAnIon

/-- When both electrons are at distance r from the ion on opposite sides, their attraction to the ion and their mutual repulsion add up to the potential energy −C/r. -/
theorem potential_energy_on_ridge (r Z C : ℝ) (hr : 0 < r) (hZ : 0 < Z) (hne : r + 0 ≠ 0) (hne1 : r - 0 ≠ 0)
    (eC : C = (4 * Z - 1) / 2) :
    (-Z) / (r + 0) - Z / (r - 0) + 1 / (2 * r) = (-C) / r := by
  subst eC
  ring

/-- The formulas for the two exponents differ by exactly one: the threshold exponent mW equals kp − 1. -/
theorem threshold_exponent_eq_deviation_exponent_sub_one (Z kp mW : ℝ) (hZ : 0 < Z) (hne : 4 * Z - 1 ≠ 0)
    (ekp : kp = 3 / 4 + √((100 * Z - 9) / (4 * Z - 1)) / 4)
    (emW : mW = (√((100 * Z - 9) / (4 * Z - 1)) - 1) / 4) :
    kp - 1 = mW := by
  subst emW ekp
  ring

end TwoElectronsEscapingFromAnIon
